import Mathlib

/-!
# Spread between the Voigt and Reuss shear moduli of a cubic polycrystal

A dense, perfectly bonded, linear elastic polycrystal consists of many cubic grains of one phase with uniformly distributed orientations. Each grain has the elastic constants C₁₁, C₁₂ and C₄₄, and C′ = (C₁₁ − C₁₂)/2. The Zener ratio is A = C₄₄/C′, with C′ and C₄₄ positive. Averaging the stiffness over orientations (uniform strain) gives the Voigt shear modulus G_V, and averaging the compliance (uniform stress) gives the Reuss shear modulus G_R. These averages are taken as premises in the form G_V/C′ = (2 + 3A)/5 and G_R/C′ = 5A/(2A + 3). The relative spread of the two moduli is S = (G_V − G_R)/(G_V + G_R).
-/

open Real

namespace SpreadBetweenTheVoigtAndReuss

/-- The relative spread S of the Voigt and Reuss shear moduli equals 3(A − 1)²/(3(A − 1)² + 25A), where A is the Zener ratio. -/
theorem voigt_reuss_relative_spread_eq (A : ℝ) (hA : 0 < A) (hne : 3 * (A - 1) ^ 2 + 25 * A ≠ 0) :
    ((2 + 3 * A) / 5 - 5 * A / (2 * A + 3)) / ((2 + 3 * A) / 5 + 5 * A / (2 * A + 3)) = 3 * (A - 1) ^ 2 / (3 * (A - 1) ^ 2 + 25 * A) := by
  field_simp
  ring

/-- The expression 3(A − 1)²/(3(A − 1)² + 25A) for the relative spread keeps its value when the Zener ratio A is replaced by 1/A. -/
theorem relative_spread_invariant_under_inversion_of_zener_ratio (A : ℝ) (hA : 0 < A) (hne : 3 * (A - 1) ^ 2 + 25 * A ≠ 0)
    (hne1 : 3 * (1 / A - 1) ^ 2 + 25 / A ≠ 0) :
    3 * (A - 1) ^ 2 / (3 * (A - 1) ^ 2 + 25 * A) = 3 * (1 / A - 1) ^ 2 / (3 * (1 / A - 1) ^ 2 + 25 / A) := by
  field_simp
  ring

end SpreadBetweenTheVoigtAndReuss
